import Mathlib

/-!
# Pair amplitude in a diffusive ferromagnet: Josephson junction and bilayer

A superconductor induces a small pair amplitude f in a diffusive ferromagnet (exchange energy h, diffusion constant D). The linearised Usadel equation is f″ = κ²f, with κ² = 2(ω+ih)/(ħD) at Matsubara frequency ω > 0. Interfaces obey Kupriyanov–Lukichev conditions.

The theorems take kap (κ) real and positive, as for h = 0. x is the distance from the left interface; bb (b) is the ferromagnet's conductivity times the interface resistance–area product; Gs (G) and F are the superconductor's normal and anomalous functions. y is the ferromagnet's thickness d, except in current_numerator_deriv, where it is d/ξ, with ξ = √(ħD/h).

For a Josephson junction with gap Δ, ux is a solution u(x) with Gu−bu′ vanishing at x = 0, NN is N = Gu(d)+bu′(d), and rho is ρ = (κb−G)/(κb+G). For a superconductor–ferromagnet bilayer at its transition temperature, G = 1 and f′(d) = 0.
-/

open Real

namespace PairAmplitudeInADiffusiveFerromagnet

/-- For real κ > 0, the solution u(x) = κb cosh κx + G sinh κx in the ferromagnetic layer equals ½(κb + G)[exp(κx) + ρ exp(−κx)]. -/
theorem junction_solution_exponential_form (x bb Gs kap rho ux : ℝ) (hx : 0 < x) (hbb : 0 < bb) (hGs : 0 < Gs) (hkap : 0 < kap)
    (erho : rho = (kap * bb - Gs) / (kap * bb + Gs))
    (eux : ux = kap * bb * cosh (kap * x) + Gs * sinh (kap * x)) :
    ux = (kap * bb + Gs) * (exp (kap * x) + rho * exp ((-kap) * x)) / 2 := by
  subst eux erho
  simp only [Real.sinh_eq, Real.cosh_eq, Real.tanh_eq_sinh_div_cosh]
  field_simp
  ring

/-- For real κ > 0, the denominator of the junction's pair amplitude, N = (κ²b² + G²) sinh κd + 2κbG cosh κd, equals ½(κb + G)²[exp(κd) − ρ² exp(−κd)]. -/
theorem junction_denominator_exponential_form (y bb Gs kap NN rho : ℝ) (hy : 0 < y) (hbb : 0 < bb) (hGs : 0 < Gs) (hkap : 0 < kap)
    (eNN : NN = (kap ^ 2 * bb ^ 2 + Gs ^ 2) * sinh (kap * y) + 2 * kap * bb * Gs * cosh (kap * y))
    (erho : rho = (kap * bb - Gs) / (kap * bb + Gs)) :
    NN = (kap * bb + Gs) ^ 2 * (exp (kap * y) - rho ^ 2 * exp ((-kap) * y)) / 2 := by
  subst erho eNN
  simp only [Real.sinh_eq, Real.cosh_eq, Real.tanh_eq_sinh_div_cosh]
  field_simp
  ring

/-- The function sinh y cos y − cosh y sin y has the derivative −2 sinh y sin y for y > 0. It is the numerator of the Josephson current's dependence on y = d/ξ when h is large against Δ and the thermal energy, and b is large against ξ. -/
theorem current_numerator_deriv (y : ℝ) (hy : 0 < y) :
    deriv (fun y ↦ sinh y * cos y - cosh y * sin y) y = (-2) * sinh y * sin y := by
  have hder : HasDerivAt (fun y ↦ sinh y * cos y - cosh y * sin y) _ y :=
    ((hasDerivAt_id' _).sinh.fun_mul (hasDerivAt_id' _).cos).fun_sub ((hasDerivAt_id' _).cosh.fun_mul (hasDerivAt_id' _).sin)
  rw [hder.deriv]
  ring

/-- For real κ > 0, the bilayer profile f(x)/F = cosh κ(d − x)/(cosh κd + bκ sinh κd) satisfies the interface condition b f′(0)/F − f(0)/F = −1. -/
theorem bilayer_amplitude_satisfies_interface_condition (y bb kap : ℝ) (hy : 0 < y) (hbb : 0 < bb) (hkap : 0 < kap) :
    bb * deriv (fun x ↦ cosh (kap * (y - x)) / (cosh (kap * y) + bb * kap * sinh (kap * y))) 0 - cosh (kap * (y - 0)) / (cosh (kap * y) + bb * kap * sinh (kap * y)) = -1 := by
  have hder : HasDerivAt (fun x ↦ cosh (kap * (y - x)) / (cosh (kap * y) + bb * kap * sinh (kap * y))) _ 0 :=
    (((hasDerivAt_id' _).const_sub y).const_mul kap).cosh.div_const (cosh (kap * y) + bb * kap * sinh (kap * y))
  rw [hder.deriv]
  field_simp
  ring

/-- For real κ > 0, the bilayer profile f(x)/F = cosh κ(d − x)/(cosh κd + bκ sinh κd) has the derivative −κ tanh κd/(1 + bκ tanh κd) with respect to x at the interface x = 0. -/
theorem bilayer_amplitude_slope_at_interface (y bb kap : ℝ) (hy : 0 < y) (hbb : 0 < bb) (hkap : 0 < kap) :
    deriv (fun x ↦ cosh (kap * (y - x)) / (cosh (kap * y) + bb * kap * sinh (kap * y))) 0 = (-kap) * tanh (kap * y) / (1 + bb * kap * tanh (kap * y)) := by
  have hder : HasDerivAt (fun x ↦ cosh (kap * (y - x)) / (cosh (kap * y) + bb * kap * sinh (kap * y))) _ 0 :=
    (((hasDerivAt_id' _).const_sub y).const_mul kap).cosh.div_const (cosh (kap * y) + bb * kap * sinh (kap * y))
  rw [hder.deriv]
  simp only [Real.sinh_eq, Real.cosh_eq, Real.tanh_eq_sinh_div_cosh]
  field_simp
  ring

end PairAmplitudeInADiffusiveFerromagnet
